import Mathlib

/-!
# Electrical potentiometer for overlay displacement

A straight resistive bar of uniform sheet resistance and width carries a current from end tap A to end tap B, a distance L apart. A central tap C belongs to a second lithographic layer, displaced by x along the bar, positive toward B. V1 and V2 are the voltages from A to C and from C to B. For thin taps, the displacement formula is x = (L/2)(V1 − V2)/(V1 + V2). The current is larger by the fraction ep when V2 is read.

For mirror-symmetric taps of finite width, b1 and b2 are these two voltages and qb is (b1 − b2)/(b1 + b2). The field in the uniform parts of the bar is cur. Each tap lowers the voltage like a missing length of bar; sh is the mean of this length for an end tap and the central tap. qp and qm are the ratios for central taps drawn at +dd and −dd from the midpoint.
-/

open Real

namespace ElectricalPotentiometerForOverlayDisplacement

/-- For a centred tap whose second voltage is read at a current larger by the fraction ep, the displacement formula gives −L·ep/(2(2 + ep)). -/
theorem false_displacement_of_centred_tap_from_current_change (L ep : ℝ) (hL : 0 < L) (hep : 0 < ep) :
    L / 2 * (1 - (1 + ep)) / (1 + (1 + ep)) = (-L) * ep / (2 * (2 + ep)) := by
  field_simp
  ring

/-- For taps of finite width, the displacement x equals (L − 2·sh)/2 times the ratio of the difference of the two voltages to their sum. -/
theorem displacement_from_voltage_ratio_with_finite_taps (x L sh cur b1 b2 qb : ℝ) (hx : 0 < x) (hL : 0 < L) (hsh : 0 < sh) (hcur : 0 < cur)
    (hne : b1 + b2 ≠ 0) (eb1 : b1 = cur * (L / 2 + x - sh))
    (eb2 : b2 = cur * (L / 2 - x - sh)) (eqb : qb = (b1 - b2) / (b1 + b2)) :
    (L - 2 * sh) / 2 * qb = x := by
  subst eqb eb2 eb1
  grind

/-- Two bars with central taps drawn at +dd and −dd give their common displacement x as dd·(qp + qm)/(qp − qm). -/
theorem displacement_from_two_bars_with_opposite_offsets (x L dd sh cur qm qp : ℝ) (hx : 0 < x) (hL : 0 < L) (hdd : 0 < dd) (hsh : 0 < sh)
    (hcur : 0 < cur)
    (hne : cur * (L / 2 + (x - dd) - sh) + cur * (L / 2 - (x - dd) - sh) ≠ 0)
    (hne1 : cur * (L / 2 + (x + dd) - sh) + cur * (L / 2 - (x + dd) - sh) ≠ 0)
    (hne2 : qp - qm ≠ 0)
    (eqm : qm = (cur * (L / 2 + (x - dd) - sh) - cur * (L / 2 - (x - dd) - sh)) / (cur * (L / 2 + (x - dd) - sh) + cur * (L / 2 - (x - dd) - sh)))
    (eqp : qp = (cur * (L / 2 + (x + dd) - sh) - cur * (L / 2 - (x + dd) - sh)) / (cur * (L / 2 + (x + dd) - sh) + cur * (L / 2 - (x + dd) - sh))) :
    dd * (qp + qm) / (qp - qm) = x := by
  subst eqp eqm
  grind

/-- The derivative of the displacement formula with respect to V1, at fixed V2, is L·V2/(V1 + V2)². -/
theorem deriv_of_displacement_wrt_first_voltage (L V1 V2 : ℝ) (hL : 0 < L) (hV1 : 0 < V1) (hV2 : 0 < V2) :
    deriv (fun V1 ↦ L / 2 * (V1 - V2) / (V1 + V2)) V1 = L * V2 / (V1 + V2) ^ 2 := by
  have hder : HasDerivAt (fun V1 ↦ L / 2 * (V1 - V2) / (V1 + V2)) _ V1 :=
    (((hasDerivAt_id' _).sub_const V2).const_mul (L / 2)).fun_div ((hasDerivAt_id' _).add_const V2) (by positivity)
  rw [hder.deriv]
  ring

/-- The derivative of the displacement formula with respect to V2, at fixed V1, is −L·V1/(V1 + V2)². -/
theorem deriv_of_displacement_wrt_second_voltage (L V1 V2 : ℝ) (hL : 0 < L) (hV1 : 0 < V1) (hV2 : 0 < V2) :
    deriv (fun V2 ↦ L / 2 * (V1 - V2) / (V1 + V2)) V2 = (-L) * V1 / (V1 + V2) ^ 2 := by
  have hder : HasDerivAt (fun V2 ↦ L / 2 * (V1 - V2) / (V1 + V2)) _ V2 :=
    (((hasDerivAt_id' _).const_sub V1).const_mul (L / 2)).fun_div ((hasDerivAt_id' _).const_add V1) (by positivity)
  rw [hder.deriv]
  ring

end ElectricalPotentiometerForOverlayDisplacement
